import Mathlib

/-!
# Tunnelling through an asymmetric Eckart barrier: identities for the ħ² correction

A particle of mass ms crosses an Eckart barrier with forward and reverse heights V₁=s1² and V₂=s2²; hb is ħ. At position q the potential is Vq=Asy·uq+Bsy·uq(1−uq), where uq=1/(1+exp(−q/aa)), aa is the length scale, Asy=V₁−V₂ and Bsy=(s1+s2)². The asymmetry is ds=(s2−s1)/(s1+s2), and epss=ħ²/(8·ms·aa²) is a quantum energy scale.

At the top, Ks=−V″=ms·w², F3=V‴ and F4=V⁗ (derivatives in q), with w the barrier frequency; their closed forms are assumed.

The following is taken as given. For small ħ, the transmission probability is 1/(1+exp(2·th)) at energy E=(r+Asy/r)²/4, where r=√(Bsy−epss)−2√epss·th/π and th is the barrier penetration parameter. Through order ħ², E contains the term −x·th²/π², with anharmonicity constant x=−(1+3ds²)·epss. The ratio of quantum to classical thermal flux contains, at order ħ², the anharmonic term βħ²(F4+F3²/(3Ks))/(96·ms·Ks), where β is the inverse thermal energy.
-/

open Real

namespace TunnellingThroughAnAsymmetricEckartBarrier

/-- The Eckart potential equals the forward barrier height V₁ minus Bsy·(uq − (1 − ds)/2)². -/
theorem eckart_potential_completed_square (s1 s2 aa q Bsy Asy uq Vq ds : ℝ) (hs1 : 0 < s1) (hs2 : 0 < s2) (haa : 0 < aa)
    (eBsy : Bsy = (s1 + s2) ^ 2) (eAsy : Asy = s1 ^ 2 - s2 ^ 2)
    (euq : uq = 1 / (1 + exp ((-q) / aa))) (eVq : Vq = Asy * uq + Bsy * uq * (1 - uq))
    (eds : ds = (s2 - s1) / (s1 + s2)) :
    Vq = s1 ^ 2 - Bsy * (uq - (1 - ds) / 2) ^ 2 := by
  subst eds eVq euq eAsy eBsy
  field_simp
  ring

/-- The square of the barrier quantum, (ħw)² = ħ²·Ks/ms, equals (1 − ds²)²·Bsy·epss. -/
theorem barrier_quantum_squared_eq (hb ms s1 s2 aa Bsy ds Ks epss : ℝ) (hhb : 0 < hb) (hms : 0 < ms) (hs1 : 0 < s1)
    (hs2 : 0 < s2) (haa : 0 < aa) (eBsy : Bsy = (s1 + s2) ^ 2)
    (eds : ds = (s2 - s1) / (s1 + s2)) (eKs : Ks = Bsy * (1 - ds ^ 2) ^ 2 / (8 * aa ^ 2))
    (eepss : epss = hb ^ 2 / (8 * ms * aa ^ 2)) :
    hb ^ 2 * Ks / ms = (1 - ds ^ 2) ^ 2 * Bsy * epss := by
  subst eepss eKs eds eBsy
  ring

/-- With the quantum energy scale set to zero, the energy (r + Asy/r)²/4 equals the forward barrier height V₁ for every value of th. -/
theorem energy_eq_barrier_height_at_zero_quantum_scale (th s1 s2 : ℝ) (hs1 : 0 < s1) (hs2 : 0 < s2)
    (hne : √((s1 + s2) ^ 2 - 0 ^ 2) - 2 * 0 * th / π ≠ 0) :
    (√((s1 + s2) ^ 2 - 0 ^ 2) - 2 * 0 * th / π + (s1 ^ 2 - s2 ^ 2) / (√((s1 + s2) ^ 2 - 0 ^ 2) - 2 * 0 * th / π)) ^ 2 / 4 = s1 ^ 2 := by
  grind

/-- For the Eckart barrier, the combination F4 + F3²/(3Ks) in the anharmonic term equals 2(1 − 3ds²)·Ks/aa². -/
theorem eckart_anharmonic_combination_eq (s1 s2 aa Bsy ds Ks F3 F4 : ℝ) (hs1 : 0 < s1) (hs2 : 0 < s2) (haa : 0 < aa)
    (hne : 3 * Ks ≠ 0) (eBsy : Bsy = (s1 + s2) ^ 2) (eds : ds = (s2 - s1) / (s1 + s2))
    (eKs : Ks = Bsy * (1 - ds ^ 2) ^ 2 / (8 * aa ^ 2)) (eF3 : F3 = (-3) * ds * Ks / aa)
    (eF4 : F4 = (2 - 9 * ds ^ 2) * Ks / aa ^ 2) :
    F4 + F3 ^ 2 / (3 * Ks) = 2 * (1 - 3 * ds ^ 2) * Ks / aa ^ 2 := by
  subst eF4 eF3 eKs eds eBsy
  field_simp
  ring

/-- The quartic coefficient c₄ = 1/96 and the cubic coefficient c₃ = 1/288 of the anharmonic term satisfy the matching condition c₄(2 − 9ds²) + 9c₃·ds² = (1 − 3ds²)/48 for all positive barrier heights. -/
theorem anharmonic_coefficients_satisfy_eckart_matching (s1 s2 ds : ℝ) (hs1 : 0 < s1) (hs2 : 0 < s2) (eds : ds = (s2 - s1) / (s1 + s2)) :
    (2 - 9 * ds ^ 2) / 96 + 9 * ds ^ 2 / 288 = (1 - 3 * ds ^ 2) / 48 := by
  subst eds
  ring

/-- The energy (1 − ds²)²·Bsy/(4(1 + 3ds²)), which is (ħw)²/(4|x|) for the Eckart barrier, equals V₁(1 + ds)²/(1 + 3ds²). -/
theorem barrier_quantum_squared_over_four_anharmonicity_eq (s1 s2 Bsy ds : ℝ) (hs1 : 0 < s1) (hs2 : 0 < s2) (hne : 4 * (1 + 3 * ds ^ 2) ≠ 0)
    (hne1 : 1 + 3 * ds ^ 2 ≠ 0) (eBsy : Bsy = (s1 + s2) ^ 2)
    (eds : ds = (s2 - s1) / (s1 + s2)) :
    (1 - ds ^ 2) ^ 2 * Bsy / (4 * (1 + 3 * ds ^ 2)) = s1 ^ 2 * (1 + ds) ^ 2 / (1 + 3 * ds ^ 2) := by
  subst eds eBsy
  field_simp
  ring

end TunnellingThroughAnAsymmetricEckartBarrier
